import Mathlib

/-!
# Switching probability of a model HfO₂ resistive memory cell

A model HfO₂ resistive memory cell, reset to its high-resistance state, receives a rectangular pulse of length t at voltage V. Switching is taken to be the first event of a Poisson process with mean time τ(V) = τ₀·exp(−V/V₀), where τ₀ and V₀ are positive constants. In the theorems, tau is this mean time at a fixed voltage. The probability of not having switched after time t is S = exp(−t/tau), and the switching probability is P = 1 − exp(−u), with u = t/τ(V).

Write V = V* + δV, with V* the nominal voltage and δV the voltage error. Then x = δV/V₀ is the reduced voltage error, and w = t/τ(V*) is the pulse length in units of the mean switching time at the nominal voltage, so u = w·exp(x). Equal odds at zero error correspond to w = ln 2.
-/

open Real

namespace SwitchingProbabilityOfAModelHfo

/-- For positive t and tau, the probability of not having switched, S = exp(−t/tau), satisfies dS/dt = −S/tau. -/
theorem survival_probability_obeys_decay_equation (t tau : ℝ) (ht : 0 < t) (htau : 0 < tau) :
    deriv (fun t ↦ exp ((-t) / tau)) t = (-exp ((-t) / tau)) / tau := by
  have hder : HasDerivAt (fun t ↦ exp ((-t) / tau)) _ t :=
    ((hasDerivAt_id' _).fun_neg.div_const tau).exp
  rw [hder.deriv]
  ring

/-- At fixed w > 0, the derivative of the switching probability P = 1 − exp(−w·exp(x)) with respect to the reduced voltage error x is u·exp(−u), where u = w·exp(x). -/
theorem switching_probability_slope_in_reduced_voltage_error (x w : ℝ) (hw : 0 < w) :
    deriv (fun x ↦ 1 - exp ((-w) * exp x)) x = w * exp x * exp ((-w) * exp x) := by
  have hder : HasDerivAt (fun x ↦ 1 - exp ((-w) * exp x)) _ x :=
    ((hasDerivAt_id' _).exp.const_mul (-w)).exp.const_sub 1
  rw [hder.deriv]
  ring

end SwitchingProbabilityOfAModelHfo
